import Mathlib

/-!
# The Fierz ambiguity at the saddle point of the Hubbard model

The Hubbard interaction U(n↑ − ½)(n↓ − ½) equals aρ²/2 − bm²/2 + (b − a)/4 for any split U = a + b; here a, b > 0 are the charge and spin couplings. With occupations n₊, n₋ along an axis, ρ = n₊ + n₋ − 1, m = n₊ − n₋ and ρ² + m² = 1. At a static Hubbard–Stratonovich saddle point with a common axis, each site feels vρ − hm, where v = a⟨ρ⟩, h = b⟨m⟩. Averages are thermal in this mean-field Hamiltonian: np1 = ⟨n₊⟩, nm1 = ⟨n₋⟩, r = ⟨ρ⟩, mm = ⟨m⟩.

Taken as premises, the saddle-point grand potential and the Gibbs–Bogoliubov bound each equal this Hamiltonian's grand potential plus site terms, respectively −a·r²/2 + b·mm²/2 + (b − a)/4 and (U/4 − a)r² − (U/4 − b)mm². The theorems are algebraic identities between these quantities.
-/

open Real

namespace TheFierzAmbiguityAtTheSaddle

/-- The saddle-point potential v − h felt by an electron of spin + equals the Hartree–Fock potential of the opposite spin, U(⟨n₋⟩ − ½), plus the self-interaction term (a − b)(⟨n₊⟩ − ½). -/
theorem mean_field_potential_eq_hartree_fock_plus_self_interaction (np1 nm1 a b : ℝ) (ha : 0 < a) (hb : 0 < b) :
    a * (np1 + nm1 - 1) - b * (np1 - nm1) = (a + b) * (nm1 - 1 / 2) + (a - b) * (np1 - 1 / 2) := by
  ring

/-- The site term of the saddle-point grand potential minus that of the Gibbs–Bogoliubov bound equals (b − a)(1 − ⟨ρ⟩² − ⟨m⟩²)/4. -/
theorem saddle_point_minus_bogoliubov_site_term (r mm a b : ℝ) (ha : 0 < a) (hb : 0 < b) :
    (-a) * r ^ 2 / 2 + b * mm ^ 2 / 2 + (b - a) / 4 - (((a + b) / 4 - a) * r ^ 2 - ((a + b) / 4 - b) * mm ^ 2) = (b - a) * (1 - r ^ 2 - mm ^ 2) / 4 := by
  ring

end TheFierzAmbiguityAtTheSaddle
